import Mathlib

/-!
# A shape-memory strip transforming against a spring: temperature width, stroke and their sensitivities

A shape-memory strip pulls on a linear spring. Strains are small, stress is uniaxial and uniform, and both phases have Young's modulus Ys; thermal expansion and hysteresis are neglected. The free energy per volume is

φ = Ys(y−es·x)²/2 + Ks(eb−y)²/2 + ss·dT·x.

Here y is strain, x martensite fraction (unless redefined), es transformation strain, ss austenite's excess entropy per volume, dT temperature minus stress-free transition temperature, Ks spring constant × strip length/cross-section, and eb the strain relaxing the spring. Further, epsq is the strain at force balance, Ms the series modulus, Wsym the transformation's temperature width, and usym the stroke (end displacement) divided by strip length. An optional mixing energy is −gs·x(1−x)/2. Two devices with identical strips have spring moduli Ka, Kb, widths Wa, Wb and strokes ua, ub; rhos = Kb/Ka, and rsym is their stress-drop ratio, second over first. All variables are taken positive.
-/

open Real

namespace AShapeMemoryStripTransformingAgainst

/-- The derivative of the free energy with respect to the strain y is the strip's stress Ys(y − es·x) minus the stress Ks(eb − y) exerted by the spring. -/
theorem free_energy_deriv_strain (Ys Ks es ss eb x y dT : ℝ) (hYs : 0 < Ys) (hKs : 0 < Ks) (hes : 0 < es) (hss : 0 < ss)
    (heb : 0 < eb) (hx : 0 < x) (hy : 0 < y) (hdT : 0 < dT) :
    deriv (fun y ↦ Ys * (y - es * x) ^ 2 / 2 + Ks * (eb - y) ^ 2 / 2 + ss * dT * x) y = Ys * (y - es * x) - Ks * (eb - y) := by
  have hder : HasDerivAt (fun y ↦ Ys * (y - es * x) ^ 2 / 2 + Ks * (eb - y) ^ 2 / 2 + ss * dT * x) _ y :=
    ((((((hasDerivAt_id' _).sub_const (es * x)).fun_pow 2).const_mul Ys).div_const 2).fun_add (((((hasDerivAt_id' _).const_sub eb).fun_pow 2).const_mul Ks).div_const 2)).add_const (ss * dT * x)
  rw [hder.deriv]
  ring

/-- At the strain epsq = (Ks·eb + Ys·es·x)/(Ks + Ys), the strip's stress equals the stress exerted by the spring. -/
theorem equilibrium_strain_balances_forces (Ys Ks es eb x epsq : ℝ) (hYs : 0 < Ys) (hKs : 0 < Ks) (hes : 0 < es) (heb : 0 < eb)
    (hx : 0 < x) (eepsq : epsq = (Ks * eb + Ys * es * x) / (Ks + Ys)) :
    Ys * (epsq - es * x) = Ks * (eb - epsq) := by
  subst eepsq
  field_simp
  ring

/-- At force balance the stress is Ms(eb − es·x), where Ms = Ks·Ys/(Ks + Ys) is the modulus of strip and spring in series. -/
theorem equilibrium_stress_via_series_modulus (Ys Ks es eb x Ms epsq : ℝ) (hYs : 0 < Ys) (hKs : 0 < Ks) (hes : 0 < es) (heb : 0 < eb)
    (hx : 0 < x) (eMs : Ms = Ks * Ys / (Ks + Ys))
    (eepsq : epsq = (Ks * eb + Ys * es * x) / (Ks + Ys)) :
    Ks * (eb - epsq) = Ms * (eb - es * x) := by
  subst eepsq eMs
  field_simp
  ring

/-- With the strain set to its force-balance value, the derivative of the free energy with respect to the martensite fraction x is ss·dT minus es times the stress Ms(eb − es·x). -/
theorem reduced_free_energy_deriv_martensite_fraction (Ys Ks es ss eb x dT Ms : ℝ) (hYs : 0 < Ys) (hKs : 0 < Ks) (hes : 0 < es) (hss : 0 < ss)
    (heb : 0 < eb) (hx : 0 < x) (hdT : 0 < dT) (eMs : Ms = Ks * Ys / (Ks + Ys)) :
    deriv (fun x ↦ Ys * ((Ks * eb + Ys * es * x) / (Ks + Ys) - es * x) ^ 2 / 2 + Ks * (eb - (Ks * eb + Ys * es * x) / (Ks + Ys)) ^ 2 / 2 + ss * dT * x) x = ss * dT - es * Ms * (eb - es * x) := by
  subst eMs
  have hder : HasDerivAt (fun x ↦ Ys * ((Ks * eb + Ys * es * x) / (Ks + Ys) - es * x) ^ 2 / 2 + Ks * (eb - (Ks * eb + Ys * es * x) / (Ks + Ys)) ^ 2 / 2 + ss * dT * x) _ x :=
    (((((((((hasDerivAt_id' _).const_mul (Ys * es)).const_add (Ks * eb)).div_const (Ks + Ys)).fun_sub ((hasDerivAt_id' _).const_mul es)).fun_pow 2).const_mul Ys).div_const 2).fun_add ((((((((hasDerivAt_id' _).const_mul (Ys * es)).const_add (Ks * eb)).div_const (Ks + Ys)).const_sub eb).fun_pow 2).const_mul Ks).div_const 2)).fun_add ((hasDerivAt_id' _).const_mul (ss * dT))
  rw [hder.deriv]
  grind

/-- The reciprocal of the width Wsym = es²·Ks·Ys/(ss(Ks + Ys)) is ss/es² times the sum of the compliances 1/Ks and 1/Ys. -/
theorem reciprocal_width_affine_in_spring_compliance (Ys Ks es ss Wsym : ℝ) (hYs : 0 < Ys) (hKs : 0 < Ks) (hes : 0 < es) (hss : 0 < ss)
    (eWsym : Wsym = es ^ 2 * Ks * Ys / (ss * (Ks + Ys))) :
    1 / Wsym = ss / es ^ 2 * (1 / Ks + 1 / Ys) := by
  subst eWsym
  field_simp
  ring

/-- The logarithmic derivative of the width with respect to Young's modulus, ∂ln Wsym/∂ln Ys, is Ks/(Ks + Ys). -/
theorem width_log_sensitivity_to_young_modulus (Ys Ks es ss Wsym : ℝ) (hYs : 0 < Ys) (hKs : 0 < Ks) (hes : 0 < es) (hss : 0 < ss)
    (eWsym : Wsym = es ^ 2 * Ks * Ys / (ss * (Ks + Ys))) :
    Ys * deriv (fun Ys ↦ es ^ 2 * Ks * Ys / (ss * (Ks + Ys))) Ys / Wsym = Ks / (Ks + Ys) := by
  subst eWsym
  have hder : HasDerivAt (fun Ys ↦ es ^ 2 * Ks * Ys / (ss * (Ks + Ys))) _ Ys :=
    ((hasDerivAt_id' _).const_mul (es ^ 2 * Ks)).fun_div (((hasDerivAt_id' _).const_add Ks).const_mul ss) (by positivity)
  rw [hder.deriv]
  field_simp
  ring

/-- The logarithmic derivative of the width with respect to the spring modulus, ∂ln Wsym/∂ln Ks, is 1 − Ks/(Ks + Ys). -/
theorem width_log_sensitivity_to_spring_modulus (Ys Ks es ss Wsym : ℝ) (hYs : 0 < Ys) (hKs : 0 < Ks) (hes : 0 < es) (hss : 0 < ss)
    (eWsym : Wsym = es ^ 2 * Ks * Ys / (ss * (Ks + Ys))) :
    Ks * deriv (fun Ks ↦ es ^ 2 * Ks * Ys / (ss * (Ks + Ys))) Ks / Wsym = 1 - Ks / (Ks + Ys) := by
  subst eWsym
  have hder : HasDerivAt (fun Ks ↦ es ^ 2 * Ks * Ys / (ss * (Ks + Ys))) _ Ks :=
    (((hasDerivAt_id' _).const_mul (es ^ 2)).mul_const Ys).fun_div (((hasDerivAt_id' _).add_const Ys).const_mul ss) (by positivity)
  rw [hder.deriv]
  field_simp

/-- For the stroke per strip length usym = es·Ys/(Ks + Ys), the logarithmic derivative with respect to Young's modulus, ∂ln usym/∂ln Ys, is Ks/(Ks + Ys). -/
theorem stroke_log_sensitivity_to_young_modulus (Ys Ks es usym : ℝ) (hYs : 0 < Ys) (hKs : 0 < Ks) (hes : 0 < es)
    (eusym : usym = es * Ys / (Ks + Ys)) :
    Ys * deriv (fun Ys ↦ es * Ys / (Ks + Ys)) Ys / usym = Ks / (Ks + Ys) := by
  subst eusym
  have hder : HasDerivAt (fun Ys ↦ es * Ys / (Ks + Ys)) _ Ys :=
    ((hasDerivAt_id' _).const_mul es).fun_div ((hasDerivAt_id' _).const_add Ks) (by positivity)
  rw [hder.deriv]
  field_simp
  ring

/-- The logarithmic derivative of the stroke per strip length with respect to the spring modulus, ∂ln usym/∂ln Ks, is −Ks/(Ks + Ys). -/
theorem stroke_log_sensitivity_to_spring_modulus (Ys Ks es usym : ℝ) (hYs : 0 < Ys) (hKs : 0 < Ks) (hes : 0 < es)
    (eusym : usym = es * Ys / (Ks + Ys)) :
    Ks * deriv (fun Ks ↦ es * Ys / (Ks + Ys)) Ks / usym = (-Ks) / (Ks + Ys) := by
  subst eusym
  have hder : HasDerivAt (fun Ks ↦ es * Ys / (Ks + Ys)) _ Ks :=
    (hasDerivAt_const _ (es * Ys)).fun_div ((hasDerivAt_id' _).add_const Ys) (by positivity)
  rw [hder.deriv]
  field_simp
  ring

/-- Here x stands for Ka/Ys, not the martensite fraction. The difference Kb/(Kb + Ys) − Ka/(Ka + Ys) between the two devices' logarithmic sensitivities to Young's modulus, written in x and rhos, equals (rhos − 1)/(1 + rhos + rhos·x + 1/x). -/
theorem sensitivity_difference_of_two_devices (x rhos : ℝ) (hx : 0 < x) (hrhos : 0 < rhos) :
    rhos * x / (rhos * x + 1) - x / (x + 1) = (rhos - 1) / (1 + rhos + rhos * x + 1 / x) := by
  field_simp
  ring

/-- With the mixing energy −gs·x(1 − x)/2 added and the strain set to its force-balance value, the derivative of the free energy with respect to the martensite fraction x is ss·dT + gs(x − 1/2) minus es times the stress Ms(eb − es·x). -/
theorem reduced_free_energy_deriv_with_mixing_energy (Ys Ks es ss eb x dT gs Ms : ℝ) (hYs : 0 < Ys) (hKs : 0 < Ks) (hes : 0 < es)
    (hss : 0 < ss) (heb : 0 < eb) (hx : 0 < x) (hdT : 0 < dT) (hgs : 0 < gs)
    (eMs : Ms = Ks * Ys / (Ks + Ys)) :
    deriv (fun x ↦ Ys * ((Ks * eb + Ys * es * x) / (Ks + Ys) - es * x) ^ 2 / 2 + Ks * (eb - (Ks * eb + Ys * es * x) / (Ks + Ys)) ^ 2 / 2 + ss * dT * x - gs * x * (1 - x) / 2) x = ss * dT + gs * (x - 1 / 2) - es * Ms * (eb - es * x) := by
  subst eMs
  have hder : HasDerivAt (fun x ↦ Ys * ((Ks * eb + Ys * es * x) / (Ks + Ys) - es * x) ^ 2 / 2 + Ks * (eb - (Ks * eb + Ys * es * x) / (Ks + Ys)) ^ 2 / 2 + ss * dT * x - gs * x * (1 - x) / 2) _ x :=
    ((((((((((hasDerivAt_id' _).const_mul (Ys * es)).const_add (Ks * eb)).div_const (Ks + Ys)).fun_sub ((hasDerivAt_id' _).const_mul es)).fun_pow 2).const_mul Ys).div_const 2).fun_add ((((((((hasDerivAt_id' _).const_mul (Ys * es)).const_add (Ks * eb)).div_const (Ks + Ys)).const_sub eb).fun_pow 2).const_mul Ks).div_const 2)).fun_add ((hasDerivAt_id' _).const_mul (ss * dT))).fun_sub ((((hasDerivAt_id' _).const_mul gs).fun_mul ((hasDerivAt_id' _).const_sub 1)).div_const 2)
  rw [hder.deriv]
  grind

/-- Let W₀ = (rsym·Wa − Wb)/(rsym − 1) be the width extrapolated linearly from the two devices to zero stress drop, with rsym = Kb·ub/(Ka·ua) ≠ 1. At fixed widths, spring moduli and first stroke, ub·∂W₀/∂ub equals rsym(Wb − Wa)/(rsym − 1)². -/
theorem width_intercept_sensitivity_to_second_stroke (Ka Kb Wa Wb ua ub rsym : ℝ) (hKa : 0 < Ka) (hKb : 0 < Kb) (hWa : 0 < Wa) (hWb : 0 < Wb)
    (hua : 0 < ua) (hub : 0 < ub) (hne : Kb * ub / (Ka * ua) - 1 ≠ 0)
    (hne1 : (rsym - 1) ^ 2 ≠ 0) (ersym : rsym = Kb * ub / (Ka * ua)) :
    ub * deriv (fun ub ↦ (Kb * ub / (Ka * ua) * Wa - Wb) / (Kb * ub / (Ka * ua) - 1)) ub = rsym * (Wb - Wa) / (rsym - 1) ^ 2 := by
  subst ersym
  have hder : HasDerivAt (fun ub ↦ (Kb * ub / (Ka * ua) * Wa - Wb) / (Kb * ub / (Ka * ua) - 1)) _ ub :=
    (((((hasDerivAt_id' _).const_mul Kb).div_const (Ka * ua)).mul_const Wa).sub_const Wb).fun_div ((((hasDerivAt_id' _).const_mul Kb).div_const (Ka * ua)).sub_const 1) hne
  rw [hder.deriv]
  ring

end AShapeMemoryStripTransformingAgainst
